import Mathlib

/-!
# Loading law for downstream radical etching of photoresist

Oxygen atoms from a remote source strip photoresist from a wafer in a well-mixed chamber of volume Vx. The source supplies Gx atoms per unit time. At density n, background losses remove kx·Vx·n atoms per unit time and the exposed resist area Ax removes sx·Ax·n, with constant kx and sx. Each atom lost at the resist removes the resist volume Ox on average.

The density is n0x at time zero, ntx at time tx and nss in the steady state. The steady etch rate, as resist thickness removed per unit time, is Rx for area Ax, and R1 and R2 for areas A1 and A2. Wafer surface without resist consumes no atoms, except where bx appears: there the wafer has total area Wx, and its resist-free part Wx − Ax removes bx·(Wx − Ax)·n atoms per unit time.
-/

open Real

namespace LoadingLawForDownstreamRadicalEtching

/-- A radical density that relaxes exponentially from its initial to its steady value, with rate constant (kx·Vx + sx·Ax)/Vx, satisfies the particle balance of supply, background loss and loss at the resist. -/
theorem exponential_relaxation_satisfies_particle_balance (Gx kx Vx sx Ax tx n0x nss ntx : ℝ) (hGx : 0 < Gx) (hkx : 0 < kx) (hVx : 0 < Vx)
    (hsx : 0 < sx) (hAx : 0 < Ax) (htx : 0 < tx) (hn0x : 0 < n0x)
    (enss : nss = Gx / (kx * Vx + sx * Ax))
    (entx : ntx = nss + (n0x - nss) * exp ((-(kx * Vx + sx * Ax)) * tx / Vx)) :
    Vx * deriv (fun tx ↦ Gx / (kx * Vx + sx * Ax) + (n0x - Gx / (kx * Vx + sx * Ax)) * exp ((-(kx * Vx + sx * Ax)) * tx / Vx)) tx = Gx - kx * Vx * ntx - sx * Ax * ntx := by
  subst entx enss
  have hder : HasDerivAt (fun tx ↦ Gx / (kx * Vx + sx * Ax) + (n0x - Gx / (kx * Vx + sx * Ax)) * exp ((-(kx * Vx + sx * Ax)) * tx / Vx)) _ tx :=
    ((((hasDerivAt_id' _).const_mul (-(kx * Vx + sx * Ax))).div_const Vx).exp.const_mul (n0x - Gx / (kx * Vx + sx * Ax))).const_add (Gx / (kx * Vx + sx * Ax))
  rw [hder.deriv]
  field_simp
  ring

/-- At time zero, the exponential relaxation formula gives the initial radical density n0x. -/
theorem exponential_relaxation_starts_at_initial_density (Gx kx Vx sx Ax n0x : ℝ) (hGx : 0 < Gx) (hkx : 0 < kx) (hVx : 0 < Vx) (hsx : 0 < sx)
    (hAx : 0 < Ax) (hn0x : 0 < n0x) :
    Gx / (kx * Vx + sx * Ax) + (n0x - Gx / (kx * Vx + sx * Ax)) * exp ((-(kx * Vx + sx * Ax)) * 0 / Vx) = n0x := by
  norm_num

/-- The derivative of the reciprocal steady etch rate with respect to the exposed resist area is 1/(Ox·Gx). -/
theorem reciprocal_etch_rate_slope_in_resist_area (Gx kx Vx sx Ax Ox : ℝ) (hGx : 0 < Gx) (hkx : 0 < kx) (hVx : 0 < Vx) (hsx : 0 < sx)
    (hAx : 0 < Ax) (hOx : 0 < Ox) :
    deriv (fun Ax ↦ 1 / (Ox * sx * (Gx / (kx * Vx + sx * Ax)))) Ax = 1 / (Ox * Gx) := by
  have hder : HasDerivAt (fun Ax ↦ 1 / (Ox * sx * (Gx / (kx * Vx + sx * Ax)))) _ Ax :=
    (hasDerivAt_const _ 1).fun_div (((hasDerivAt_const _ Gx).fun_div (((hasDerivAt_id' _).const_mul sx).const_add (kx * Vx)) (by positivity)).const_mul (Ox * sx)) (by positivity)
  rw [hder.deriv]
  field_simp
  ring

/-- At zero resist area, the formula for the reciprocal steady etch rate gives the intercept kx·Vx/(Ox·sx·Gx). -/
theorem reciprocal_etch_rate_at_zero_resist_area (Gx kx Vx sx Ox : ℝ) (hGx : 0 < Gx) (hkx : 0 < kx) (hVx : 0 < Vx) (hsx : 0 < sx)
    (hOx : 0 < Ox) (hne : Ox * sx * (Gx / (kx * Vx + sx * 0)) ≠ 0)
    (hne1 : kx * Vx + sx * 0 ≠ 0) :
    1 / (Ox * sx * (Gx / (kx * Vx + sx * 0))) = kx * Vx / (Ox * sx * Gx) := by
  field_simp
  ring

/-- The relative change of the steady etch rate per relative change of resist area is −Ax/(Ax + kx·Vx/sx). -/
theorem relative_sensitivity_of_etch_rate_to_resist_area (Gx kx Vx sx Ax Ox nss Rx : ℝ) (hGx : 0 < Gx) (hkx : 0 < kx) (hVx : 0 < Vx)
    (hsx : 0 < sx) (hAx : 0 < Ax) (hOx : 0 < Ox) (enss : nss = Gx / (kx * Vx + sx * Ax))
    (eRx : Rx = Ox * sx * nss) :
    Ax * deriv (fun Ax ↦ Ox * sx * (Gx / (kx * Vx + sx * Ax))) Ax / Rx = (-Ax) / (Ax + kx * Vx / sx) := by
  subst eRx enss
  have hder : HasDerivAt (fun Ax ↦ Ox * sx * (Gx / (kx * Vx + sx * Ax))) _ Ax :=
    ((hasDerivAt_const _ Gx).fun_div (((hasDerivAt_id' _).const_mul sx).const_add (kx * Vx)) (by positivity)).const_mul (Ox * sx)
  rw [hder.deriv]
  field_simp
  ring

/-- For two resist areas with different steady etch rates, the difference in area divided by the difference in reciprocal rate equals Ox·Gx, the radical supply times the resist volume removed per lost atom. -/
theorem supply_times_removed_volume_from_two_etch_rates (Gx kx Vx sx Ox A1 A2 R1 R2 : ℝ) (hGx : 0 < Gx) (hkx : 0 < kx) (hVx : 0 < Vx)
    (hsx : 0 < sx) (hOx : 0 < Ox) (hA1 : 0 < A1) (hA2 : 0 < A2) (hne : 1 / R2 - 1 / R1 ≠ 0)
    (eR1 : R1 = Ox * sx * (Gx / (kx * Vx + sx * A1)))
    (eR2 : R2 = Ox * sx * (Gx / (kx * Vx + sx * A2))) :
    (A2 - A1) / (1 / R2 - 1 / R1) = Ox * Gx := by
  subst eR2 eR1
  grind

/-- If the wafer surface without resist also consumes radicals, the derivative of the reciprocal steady etch rate with respect to resist area is (sx − bx)/(Ox·sx·Gx). -/
theorem reciprocal_etch_rate_slope_with_consuming_bare_wafer (Gx kx Vx sx Ax Ox bx Wx : ℝ) (hGx : 0 < Gx) (hkx : 0 < kx) (hVx : 0 < Vx) (hsx : 0 < sx)
    (hAx : 0 < Ax) (hOx : 0 < Ox) (hbx : 0 < bx) (hWx : 0 < Wx)
    (hne : Ox * sx * Gx / (kx * Vx + bx * (Wx - Ax) + sx * Ax) ≠ 0)
    (hne1 : kx * Vx + bx * (Wx - Ax) + sx * Ax ≠ 0) :
    deriv (fun Ax ↦ 1 / (Ox * sx * Gx / (kx * Vx + bx * (Wx - Ax) + sx * Ax))) Ax = (sx - bx) / (Ox * sx * Gx) := by
  have hder : HasDerivAt (fun Ax ↦ 1 / (Ox * sx * Gx / (kx * Vx + bx * (Wx - Ax) + sx * Ax))) _ Ax :=
    (hasDerivAt_const _ 1).fun_div ((hasDerivAt_const _ (Ox * sx * Gx)).fun_div (((((hasDerivAt_id' _).const_sub Wx).const_mul bx).const_add (kx * Vx)).fun_add ((hasDerivAt_id' _).const_mul sx)) hne1) hne
  rw [hder.deriv]
  field_simp
  ring

end LoadingLawForDownstreamRadicalEtching
